import Mathlib

/-!
# Hydrogen and magnesium in GaN: growth equilibrium and sensitivity to composition readings

Mg-doped GaN is grown in equilibrium with and without hydrogen, at equal temperature and Ga, N, Mg activities. The only charges are holes (concentration p), electrons (n), Mg⁻ and H⁺, obeying [Mg⁻] = A/p, [H⁺] = Bp, np = nᵢ² and neutrality; without hydrogen, B = 0. Cooling preserves total Mg and H.

Model quantities: a1 = A, b = B, n2 = nᵢ², x1 = ξ = nᵢ²/A; pm is p and qx is [H⁺]/[Mg⁻] in the hydrogen growth.

Concentration readings: u and v are Mg with and without hydrogen, w is H, and q = w/u. Inferred values: Bf = (u/v)²−1 is B, pf = w/Bf is p in the hydrogen growth, Af = uw/Bf is A, and xf = Af/v² is 1+ξ. Also gf = 2(1+Bf)/Bf. The relative sensitivity of f to u is (u/f)∂f/∂u, other readings fixed.
-/

open Real

namespace HydrogenAndMagnesiumInGanGrowth

/-- The hole concentration p = √[(A + nᵢ²)/(1 + B)] satisfies the neutrality condition p + Bp = nᵢ²/p + A/p: holes and H⁺ balance electrons and Mg⁻. -/
theorem hole_concentration_satisfies_neutrality (a1 n2 b pm : ℝ) (ha1 : 0 < a1) (hn2 : 0 < n2) (hb : 0 < b)
    (epm : pm = √((a1 + n2) / (1 + b))) :
    pm + b * pm = n2 / pm + a1 / pm := by
  subst epm
  grind

/-- The derivative of the inferred B with respect to the Mg reading of the hydrogen growth, multiplied by that reading, is 2(1 + B). -/
theorem hydrogen_parameter_response_to_mg_with_hydrogen (u v Bf : ℝ) (hu : 0 < u) (hv : 0 < v) (eBf : Bf = (u / v) ^ 2 - 1) :
    u * deriv (fun u ↦ (u / v) ^ 2 - 1) u = 2 * (1 + Bf) := by
  subst eBf
  have hder : HasDerivAt (fun u ↦ (u / v) ^ 2 - 1) _ u :=
    (((hasDerivAt_id' _).div_const v).fun_pow 2).sub_const 1
  rw [hder.deriv]
  ring

/-- The derivative of the inferred B with respect to the Mg reading of the hydrogen-free growth, multiplied by that reading, is −2(1 + B). -/
theorem hydrogen_parameter_response_to_mg_without_hydrogen (u v Bf : ℝ) (hu : 0 < u) (hv : 0 < v) (eBf : Bf = (u / v) ^ 2 - 1) :
    v * deriv (fun v ↦ (u / v) ^ 2 - 1) v = (-2) * (1 + Bf) := by
  subst eBf
  have hder : HasDerivAt (fun v ↦ (u / v) ^ 2 - 1) _ v :=
    (((hasDerivAt_const _ u).fun_div (hasDerivAt_id' _) (by positivity)).fun_pow 2).sub_const 1
  rw [hder.deriv]
  grind

/-- The relative sensitivity of the inferred hole concentration in the hydrogen growth to the Mg reading of that growth is −gf = −2(1 + B)/B. -/
theorem hole_concentration_sensitivity_to_mg_with_hydrogen (u v w Bf gf pf : ℝ) (hu : 0 < u) (hv : 0 < v) (hw : 0 < w) (hne : Bf ≠ 0)
    (hne1 : pf ≠ 0) (hne2 : (u / v) ^ 2 - 1 ≠ 0) (eBf : Bf = (u / v) ^ 2 - 1)
    (egf : gf = 2 * (1 + Bf) / Bf) (epf : pf = w / Bf) :
    u * deriv (fun u ↦ w / ((u / v) ^ 2 - 1)) u / pf = -gf := by
  subst epf egf eBf
  have hder : HasDerivAt (fun u ↦ w / ((u / v) ^ 2 - 1)) _ u :=
    (hasDerivAt_const _ w).fun_div ((((hasDerivAt_id' _).div_const v).fun_pow 2).sub_const 1) hne2
  rw [hder.deriv]
  grind

/-- The relative sensitivity of the inferred A to the Mg reading of the hydrogen growth is 1 − gf. -/
theorem magnesium_parameter_sensitivity_to_mg_with_hydrogen (u v w Bf Af gf : ℝ) (hu : 0 < u) (hv : 0 < v) (hw : 0 < w) (hne : Bf ≠ 0)
    (hne1 : Af ≠ 0) (hne2 : (u / v) ^ 2 - 1 ≠ 0) (eBf : Bf = (u / v) ^ 2 - 1)
    (eAf : Af = u * w / Bf) (egf : gf = 2 * (1 + Bf) / Bf) :
    u * deriv (fun u ↦ u * w / ((u / v) ^ 2 - 1)) u / Af = 1 - gf := by
  subst egf eAf eBf
  have hder : HasDerivAt (fun u ↦ u * w / ((u / v) ^ 2 - 1)) _ u :=
    ((hasDerivAt_id' _).mul_const w).fun_div ((((hasDerivAt_id' _).div_const v).fun_pow 2).sub_const 1) hne2
  rw [hder.deriv]
  grind

/-- The relative sensitivity of the inferred 1 + ξ to the Mg reading of the hydrogen growth is −(1 + 2/B). -/
theorem one_plus_xi_sensitivity_to_mg_with_hydrogen (u v w Bf Af xf : ℝ) (hu : 0 < u) (hv : 0 < v) (hw : 0 < w) (hne : Bf ≠ 0)
    (hne1 : xf ≠ 0) (hne2 : (u / v) ^ 2 - 1 ≠ 0) (eBf : Bf = (u / v) ^ 2 - 1)
    (eAf : Af = u * w / Bf) (exf : xf = Af / v ^ 2) :
    u * deriv (fun u ↦ u * w / ((u / v) ^ 2 - 1) / v ^ 2) u / xf = -(1 + 2 / Bf) := by
  subst exf eAf eBf
  have hder : HasDerivAt (fun u ↦ u * w / ((u / v) ^ 2 - 1) / v ^ 2) _ u :=
    (((hasDerivAt_id' _).mul_const w).fun_div ((((hasDerivAt_id' _).div_const v).fun_pow 2).sub_const 1) hne2).div_const (v ^ 2)
  rw [hder.deriv]
  grind

/-- The relative sensitivity of the inferred 1 + ξ to the H reading is 1. -/
theorem one_plus_xi_sensitivity_to_hydrogen_reading (u v w Bf Af xf : ℝ) (hu : 0 < u) (hv : 0 < v) (hw : 0 < w) (hne : Bf ≠ 0)
    (hne1 : xf ≠ 0) (hne2 : (u / v) ^ 2 - 1 ≠ 0) (eBf : Bf = (u / v) ^ 2 - 1)
    (eAf : Af = u * w / Bf) (exf : xf = Af / v ^ 2) :
    w * deriv (fun w ↦ u * w / ((u / v) ^ 2 - 1) / v ^ 2) w / xf = 1 := by
  subst exf eAf eBf
  have hder : HasDerivAt (fun w ↦ u * w / ((u / v) ^ 2 - 1) / v ^ 2) _ w :=
    (((hasDerivAt_id' _).const_mul u).div_const ((u / v) ^ 2 - 1)).div_const (v ^ 2)
  rw [hder.deriv]
  grind

/-- The shortcut B′ = q/(1 − q), which estimates B from the hydrogen growth alone by taking ξ = 0, has relative sensitivity 1 + B′ to the H-to-Mg ratio q. -/
theorem shortcut_estimate_sensitivity_to_h_to_mg_ratio (q : ℝ) (hq : 0 < q) (hne : q / (1 - q) ≠ 0) (hne1 : 1 - q ≠ 0) :
    q * deriv (fun q ↦ q / (1 - q)) q / (q / (1 - q)) = 1 + q / (1 - q) := by
  have hder : HasDerivAt (fun q ↦ q / (1 - q)) _ q :=
    (hasDerivAt_id' _).fun_div ((hasDerivAt_id' _).const_sub 1) hne1
  rw [hder.deriv]
  field_simp
  ring

/-- For the model's H-to-Mg ratio qx = B(1 + ξ)/(1 + B), with Bξ ≠ 1, the shortcut estimate qx/(1 − qx) of B equals B(1 + ξ)/(1 − Bξ). -/
theorem shortcut_estimate_with_intrinsic_carriers (b x1 qx : ℝ) (hb : 0 < b) (hx1 : 0 < x1) (hne : 1 - qx ≠ 0) (hne1 : 1 - b * x1 ≠ 0)
    (eqx : qx = b * (1 + x1) / (1 + b)) :
    qx / (1 - qx) = b * (1 + x1) / (1 - b * x1) := by
  subst eqx
  grind

end HydrogenAndMagnesiumInGanGrowth
